import Mathlib

/-!
# Charge and potential in an undoped gate-all-around circular nanowire

A long, undoped circular wire, gated all around, holds electrons in equilibrium obeying Boltzmann statistics and Poisson's equation. Electron charges count as positive magnitudes. Rw is the wire's radius, r the distance from the axis, ee the wire's permittivity, ph the thermal voltage kT/q, and Cc the gate dielectric's capacitance per unit wire surface. s is the electron charge per unit gated surface, and qn is the elementary charge times the intrinsic density.

The parameter b, physically between 0 and 1, fixes the charge density profile ρ₀/(1 − b·r²/Rw²)², with axial value ρ₀ = 8·ee·ph·b/Rw². Then s = σ_R·b/(1 − b), where σ_R = 4·ee·ph/Rw. The mean charge density is 2·s/Rw, and the density at the surface is 1 + s/σ_R times the mean. The potential drop v from the gate to a point in the wire obeys ee·dv/dr = −Cc·v at r = Rw.
-/

open Real

namespace ChargeAndPotentialInAnUndoped

/-- With the charge per gated surface s = σ_R·b/(1 − b), the mean charge density 2·s/Rw equals the axial density ρ₀ = 8·ee·ph·b/Rw² divided by 1 − b. -/
theorem mean_charge_density_eq_axial_density_div_one_sub_b (Rw ph ee b : ℝ) (hRw : 0 < Rw) (hph : 0 < ph) (hee : 0 < ee) (hb : 0 < b)
    (hne : 1 - b ≠ 0) :
    2 * (4 * ee * ph / Rw * b / (1 - b)) / Rw = 8 * ee * ph * b / Rw ^ 2 / (1 - b) := by
  ring

/-- The potential drop per unit uniform charge density, g(r) = (Rw² − r²)/(4·ee) + Rw/(2·Cc), satisfies the gate boundary condition ee·dg/dr = −Cc·g at r = Rw. -/
theorem drop_per_unit_charge_density_satisfies_gate_boundary_condition (Rw ee Cc : ℝ) (hRw : 0 < Rw) (hee : 0 < ee) (hCc : 0 < Cc) :
    ee * deriv (fun r ↦ (Rw ^ 2 - r ^ 2) / (4 * ee) + Rw / (2 * Cc)) Rw = (-Cc) * ((Rw ^ 2 - Rw ^ 2) / (4 * ee) + Rw / (2 * Cc)) := by
  have hder : HasDerivAt (fun r ↦ (Rw ^ 2 - r ^ 2) / (4 * ee) + Rw / (2 * Cc)) _ Rw :=
    ((((hasDerivAt_id' _).fun_pow 2).const_sub (Rw ^ 2)).div_const (4 * ee)).add_const (Rw / (2 * Cc))
  rw [hder.deriv]
  field_simp
  ring

/-- The electron density at the wire's surface relative to the intrinsic density, written as the mean-to-intrinsic ratio 2·s/(qn·Rw) times the surface-to-mean ratio 1 + s/σ_R, equals s·(s + σ_R)/(2·qn·ee·ph). -/
theorem surface_to_intrinsic_density_ratio_in_terms_of_charge (Rw ph ee s qn : ℝ) (hRw : 0 < Rw) (hph : 0 < ph) (hee : 0 < ee) (hs : 0 < s)
    (hqn : 0 < qn) :
    2 * s / (qn * Rw) * (1 + s * Rw / (4 * ee * ph)) = s * (s + 4 * ee * ph / Rw) / (2 * qn * ee * ph) := by
  field_simp
  ring

end ChargeAndPotentialInAnUndoped
